import Mathlib

/-!
# Interstitial excess and recoil spread in ion-implanted silicon

Ions implanted into crystalline silicon leave an amorphous layer with a planar interface to the crystal beyond. In that crystal, S0 is the number of lattice sites, each initially holding one silicon atom, J0 the net number of silicon atoms carried in through the interface by collisions, N0 the number of substitutional implanted ions and V0 the number of vacancies, all per unit area. Silicon atoms are conserved, and each site finally holds a silicon atom, holds an ion or is vacant.

The depth change per displacement event, positive inward, has mean x and standard deviation y, with the same distribution at all starting depths near the interface. With G the number of displacement events per unit volume, k is the decay length −G/G′ at the interface, the prime denoting the depth derivative. In the expansion of J0 in recoil distances, (x² + y²)/(2xk) is the second-order term divided by the first-order term.
-/

open Real

namespace InterstitialExcessAndRecoilSpreadIn

/-- The number of silicon interstitials, counted as all silicon atoms present minus those on lattice sites, exceeds the number of vacancies by the net inflow of silicon atoms plus the number of substitutional ions. -/
theorem interstitial_excess_eq_net_inflow_add_substitutional_ions (S0 J0 N0 V0 : ℝ) (hS0 : 0 < S0) (hJ0 : 0 < J0) (hN0 : 0 < N0) (hV0 : 0 < V0) :
    S0 + J0 - (S0 - N0 - V0) - V0 = J0 + N0 := by
  ring

/-- At fixed recoil spread y and decay length k, the derivative of the ratio of the second-order to the first-order recoil term with respect to the mean recoil x is (1 − y²/x²)/(2k). -/
theorem deriv_recoil_term_ratio_wrt_mean_recoil (x y k : ℝ) (hx : 0 < x) (hy : 0 < y) (hk : 0 < k) :
    deriv (fun x ↦ (x ^ 2 + y ^ 2) / (2 * x * k)) x = (1 - y ^ 2 / x ^ 2) / (2 * k) := by
  have hder : HasDerivAt (fun x ↦ (x ^ 2 + y ^ 2) / (2 * x * k)) _ x :=
    (((hasDerivAt_id' _).fun_pow 2).add_const (y ^ 2)).fun_div (((hasDerivAt_id' _).const_mul 2).mul_const k) (by positivity)
  rw [hder.deriv]
  field_simp
  ring

end InterstitialExcessAndRecoilSpreadIn
